import Mathlib

/-!
# Kirkendall voids and vacancy sinks in a growing intermetallic layer

A compound layer with atomic fractions ya of A and 1−ya of B grows between pure metals A and B. Per unit area, na A atoms and nb B atoms have passed markers at the original contact plane, with constant flux ratio rr = na/nb. Atoms and vacancies have volume Ω. The layer extends Ω·nb/(1−ya) on the markers' A side and Ω·na/ya on their B side. The na−nb vacancies delivered to the A/compound interface enter voids or sinks. The voids are spheres of radius Rs on a square array of spacing aa, with volume 4π·Rs³/(3·aa²) per unit area. Capture is attachment-limited, and kk is the capture coefficient of the sinks per unit bonded area divided by that of unit void surface. The sinks thus absorb a vacancy volume kk·Rs per unit area.
-/

open Real

namespace KirkendallVoidsAndVacancySinksIn

/-- With na = rr·nb, the atoms per unit area in the two parts of the layer add up to nb·(ya + rr·(1−ya))/(ya·(1−ya)). This is the layer thickness divided by Ω. -/
theorem layer_atom_count_in_terms_of_flux_ratio (ya nb rr : ℝ) (hya : 0 < ya) (hnb : 0 < nb) (hrr : 0 < rr) (hne : 1 - ya ≠ 0)
    (hne1 : ya * (1 - ya) ≠ 0) :
    rr * nb / ya + nb / (1 - ya) = nb * (ya + rr * (1 - ya)) / (ya * (1 - ya)) := by
  field_simp
  ring

/-- For Au₈Al₃, with gold as A and ya = 8/11, the expression ya·(1−ya)·(rr−1)/(ya + rr·(1−ya)) for the delivered vacancy volume per unit layer volume equals 24·(rr−1)/(11·(8 + 3·rr)). -/
theorem vacancy_supply_per_layer_thickness_for_au8al3 (rr : ℝ) (hrr : 0 < rr) (hne : 8 / 11 + rr * (1 - 8 / 11) ≠ 0) :
    8 / 11 * (1 - 8 / 11) * (rr - 1) / (8 / 11 + rr * (1 - 8 / 11)) = 24 * (rr - 1) / (11 * (8 + 3 * rr)) := by
  field_simp
  ring

/-- The na atoms of A that diffuse away and the nb·ya/(1−ya) that react at the A/compound interface add up to the A content of the layer, which is ya times its total number of atoms per unit area. -/
theorem consumed_a_atoms_equal_a_content_of_layer (ya na nb : ℝ) (hya : 0 < ya) (hna : 0 < na) (hnb : 0 < nb) (hne : 1 - ya ≠ 0) :
    na + nb * ya / (1 - ya) = ya * (na / ya + nb / (1 - ya)) := by
  field_simp

/-- At the A/compound interface, the atoms gained by the compound minus those given up by pure A equal nb − na per unit area, the negative of the number of delivered vacancies. -/
theorem net_atom_change_at_a_compound_interface (ya na nb : ℝ) (hya : 0 < ya) (hna : 0 < na) (hnb : 0 < nb) (hne : 1 - ya ≠ 0) :
    nb / (1 - ya) - (na + nb * ya / (1 - ya)) = nb - na := by
  field_simp
  ring

/-- The void volume divided by the total vacancy volume taken up by voids and sinks equals 4θ/(4θ + 3·kk), where θ = π·Rs²/aa² is the fraction of the bonded area covered by the projected voids. -/
theorem condensed_fraction_in_terms_of_void_coverage (aa kk Rs : ℝ) (haa : 0 < aa) (hkk : 0 < kk) (hRs : 0 < Rs) :
    4 * π * Rs ^ 3 / (3 * aa ^ 2) / (4 * π * Rs ^ 3 / (3 * aa ^ 2) + kk * Rs) = 4 * (π * Rs ^ 2 / aa ^ 2) / (4 * (π * Rs ^ 2 / aa ^ 2) + 3 * kk) := by
  field_simp

/-- At the radius aa/2, where neighbouring voids touch, the vacancy volume per unit area taken up by voids and sinks together equals (π·aa/6)·(1 + 3·kk/π). -/
theorem vacancy_uptake_when_voids_touch (aa kk : ℝ) (haa : 0 < aa) (hkk : 0 < kk) :
    4 * π * (aa / 2) ^ 3 / (3 * aa ^ 2) + kk * (aa / 2) = π * aa / 6 * (1 + 3 * kk / π) := by
  field_simp
  ring

/-- With na = rr·nb, the layer thickness on the B side of the markers divided by that on the A side, multiplied by ya/(1−ya), equals the flux ratio rr. -/
theorem flux_ratio_from_marker_position (ya nb rr : ℝ) (hya : 0 < ya) (hnb : 0 < nb) (hrr : 0 < rr) (hne : nb / (1 - ya) ≠ 0)
    (hne1 : 1 - ya ≠ 0) :
    ya / (1 - ya) * (rr * nb / ya) / (nb / (1 - ya)) = rr := by
  field_simp

end KirkendallVoidsAndVacancySinksIn
